import Mathlib

/-!
# Drude conductivity and the weak-localisation correction from a shell of modes in two dimensions

A weakly disordered electron sheet has one isotropic, spin-degenerate valley in one subband and isotropic scattering. kf is the Fermi wave number, m the effective mass, hb the reduced Planck constant ħ, ee the elementary charge and tau the scattering time. The sheet density is kf²/(2π) and the mean free path is hb·kf·tau/m.

For non-interacting, phase-coherent electrons without magnetic field or spin-orbit scattering, diffusion modes of wave number q lower the conductivity. To leading order, in units of e²/h, each mode per area contributes 4/q². A shell of modes runs from Q/b to Q, so Q is its upper wave number and b the ratio of its limits. It holds N = Q²(1 − 1/b²)/(4π) modes per area, all assigned the same squared wave number k² = Q²(1 − 1/b²)/(2 ln b).
-/

open Real

namespace DrudeConductivityAndTheWeakLocalisation

/-- The Drude conductivity of the sheet equals e²/h times the product of the Fermi wave number and the mean free path, with h = 2πħ. -/
theorem drude_conductivity_eq_e_sq_div_h_mul_kf_mul_mean_free_path (kf m hb ee tau : ℝ) (hkf : 0 < kf) (hm : 0 < m) (hhb : 0 < hb) (hee : 0 < ee)
    (htau : 0 < tau) :
    kf ^ 2 / (2 * π) * ee ^ 2 * tau / m = ee ^ 2 / (2 * π * hb) * kf * (hb * kf * tau / m) := by
  field_simp

/-- The amount 4N/k² by which the shell lowers the conductivity, in units of e²/h, equals (2/π) ln b, whatever the upper wave number Q. -/
theorem shell_conductivity_reduction_eq_two_log_div_pi (Q b : ℝ) (hQ : 0 < Q) (hb : 0 < b) (hne : Q ^ 2 * (1 - 1 / b ^ 2) / (2 * log b) ≠ 0)
    (hne1 : 2 * log b ≠ 0) :
    4 * (Q ^ 2 * (1 - 1 / b ^ 2) / (4 * π)) / (Q ^ 2 * (1 - 1 / b ^ 2) / (2 * log b)) = 2 * log b / π := by
  grind

end DrudeConductivityAndTheWeakLocalisation
